import Mathlib

/-!
# Kinetic energy of a Gaussian electron pair with a Gaussian F12 correlation factor

Two electrons occupy the normalized Gaussian orbital s ∝ exp(−a r²), with correlation factor f = exp(−g r₁₂²), where a, g > 0 (atomic units). With T = −½∇², the kinetic matrix element ⟨ss|f(T₁+T₂)f|ss⟩ splits into the double-commutator term Dm = ⟨ss|(df/dr₁₂)²|ss⟩ and the anticommutator term ½⟨ss|{T₁+T₂, f²}|ss⟩.

Write Xm = ⟨ss|f²|ss⟩ and yy = a/(a+2g). Averaging f² over the density s² of electron 2 and multiplying by s gives Nn times a normalized Gaussian φ ∝ exp(−cc r²). Sac is the overlap ⟨φ|s⟩. The anticommutator term equals 2·Nn·⟨φ|T|s⟩, with ⟨φ|T|s⟩ = 3·a·cc·Sac/(a+cc). Direct integration of the unsplit matrix element gives 3(a+g)·Xm.

The splitting and these Gaussian integrals are taken as given, and the closed forms of Xm, Dm, cc, Sac and Nn are hypotheses.
-/

open Real

namespace KineticEnergyOfAGaussianElectron

/-- For the Gaussian pair, the closed forms of the double-commutator term and the kinetic anticommutator term add up to Xm·(6g² + 3a(a+3g))/(a+2g). -/
theorem kinetic_terms_sum_as_single_fraction (a g yy Xm Dm cc Sac Nn : ℝ) (ha : 0 < a) (hg : 0 < g) (eyy : yy = a / (a + 2 * g))
    (eXm : Xm = (√yy) ^ 3) (eDm : Dm = 3 * g * Xm * (1 - yy))
    (ecc : cc = a * (a + 3 * g) / (a + g)) (eSac : Sac = (√(2 * √(a * cc) / (a + cc))) ^ 3)
    (eNn : Nn = Xm / Sac) :
    Dm + 2 * Nn * 3 * a * cc * Sac / (a + cc) = Xm * (6 * g ^ 2 + 3 * a * (a + 3 * g)) / (a + 2 * g) := by
  subst eNn eSac ecc eDm eXm eyy
  field_simp
  ring

/-- The closed forms of the double-commutator term and the kinetic anticommutator term add up to 3(a+g)·Xm, the value that direct integration gives for the kinetic matrix element of f|ss⟩. -/
theorem kinetic_terms_sum_eq_direct_value (a g yy Xm Dm cc Sac Nn : ℝ) (ha : 0 < a) (hg : 0 < g) (eyy : yy = a / (a + 2 * g))
    (eXm : Xm = (√yy) ^ 3) (eDm : Dm = 3 * g * Xm * (1 - yy))
    (ecc : cc = a * (a + 3 * g) / (a + g)) (eSac : Sac = (√(2 * √(a * cc) / (a + cc))) ^ 3)
    (eNn : Nn = Xm / Sac) :
    Dm + 2 * Nn * 3 * a * cc * Sac / (a + cc) = 3 * (a + g) * Xm := by
  subst eNn eSac ecc eDm eXm eyy
  field_simp
  ring

end KineticEnergyOfAGaussianElectron
